import Mathlib

/-!
# Collection of a diffusing electron between two absorbing junctions: calculus steps

An electron is released at position x in a field-free, uniform p-type body between two absorbing junctions: a sink at 0 and a victim junction at d, so d is the gap width and 0 < x < d. It diffuses along one axis with diffusion coefficient D and lifetime τ; L = √(Dτ) is the diffusion length. The variable y is the position measured from the sink.

For steady release, the excess electron density is proportional to sinh(y/L) for y ≤ x and to sinh((d − y)/L) for y ≥ x. Its integral over the gap determines the fraction lost to recombination. The probability of collection by the victim is P = sinh(su)/sinh(u), where s = x/d is the relative release position and u = d/L is the gap width in diffusion lengths. These forms of the density and of P are taken as given.
-/

open Real

namespace CollectionOfADiffusingElectronBetween

/-- For positive y and L, the derivative of L cosh(y/L) with respect to y is sinh(y/L), the shape of the density between the sink and the release point. -/
theorem antiderivative_of_sink_side_density_profile (y L : ℝ) (hy : 0 < y) (hL : 0 < L) :
    deriv (fun y ↦ L * cosh (y / L)) y = sinh (y / L) := by
  have hder : HasDerivAt (fun y ↦ L * cosh (y / L)) _ y :=
    ((hasDerivAt_id' _).div_const L).cosh.const_mul L
  rw [hder.deriv]
  field_simp

/-- For positive y, d and L, the derivative of −L cosh((d − y)/L) with respect to y is sinh((d − y)/L), the shape of the density between the release point and the victim junction. -/
theorem antiderivative_of_victim_side_density_profile (y d L : ℝ) (hy : 0 < y) (hd : 0 < d) (hL : 0 < L) :
    deriv (fun y ↦ 0 - L * cosh ((d - y) / L)) y = sinh ((d - y) / L) := by
  have hder : HasDerivAt (fun y ↦ 0 - L * cosh ((d - y) / L)) _ y :=
    ((((hasDerivAt_id' _).const_sub d).div_const L).cosh.const_mul L).const_sub 0
  rw [hder.deriv]
  field_simp

/-- For positive s and u, the collection probability P = sinh(su)/sinh(u) satisfies u ∂(ln P)/∂u = su coth(su) − u coth(u), with the derivative taken at fixed s. -/
theorem logarithmic_derivative_of_collection_probability (s u : ℝ) (hs : 0 < s) (hu : 0 < u) :
    u * deriv (fun u ↦ log (sinh (s * u) / sinh u)) u = s * u * cosh (s * u) / sinh (s * u) - u * cosh u / sinh u := by
  have hder : HasDerivAt (fun u ↦ log (sinh (s * u) / sinh u)) _ u :=
    (((hasDerivAt_id' _).const_mul s).sinh.fun_div (hasDerivAt_id' _).sinh (by positivity)).log (by positivity)
  rw [hder.deriv]
  field_simp

end CollectionOfADiffusingElectronBetween
